import Mathlib

/-!
# Elastic energy of a strained oxide slab in a Si–SiO₂ supercell

A periodic cell holds a silicon slab and a cubic oxide slab stretched in-plane by the misfit strain x. Both are linearly elastic, with a cube axis along the normal. The oxide has stiffnesses c11, c12 and biaxial modulus Mc; if isotropic, it has Young's modulus Es and Poisson's ratio nv. Silicon's stiffness C₁₁ is cs. The thicknesses (unstrained volume per cell area) are tt for oxide and tsl for silicon.

The cell height exceeds its relaxed value by dl, and the interfaces add no compliance. The oxide's normal strain departs from its relaxed value by z, and silicon's by (dl − tt·z)/tsl. The extra energy per area is taken as f(z) = c11·tt·z²/2 + cs·(dl − tt·z)²/(2·tsl). The departure at which both normal stresses are equal is zh = dl/(c11·(tt/c11 + tsl/cs)). Stiffnesses, thicknesses, Es, nv, x and dl are assumed positive.
-/

open Real

namespace ElasticEnergyOfAStrainedOxide

/-- The biaxial modulus Mc = c11 + c12 − 2·c12²/c11 of the cubic oxide equals (c11 − c12)(c11 + 2·c12)/c11. -/
theorem biaxial_modulus_factored_form (c11 c12 Mc : ℝ) (hc11 : 0 < c11) (hc12 : 0 < c12)
    (eMc : Mc = c11 + c12 - 2 * c12 ^ 2 / c11) :
    Mc = (c11 - c12) * (c11 + 2 * c12) / c11 := by
  subst eMc
  field_simp
  ring

/-- With the isotropic stiffnesses C₁₁ = Es(1 − nv)/((1 + nv)(1 − 2·nv)) and C₁₂ = Es·nv/((1 + nv)(1 − 2·nv)), and nonzero denominators, the biaxial modulus C₁₁ + C₁₂ − 2·C₁₂²/C₁₁ equals Es/(1 − nv). -/
theorem biaxial_modulus_of_isotropic_oxide (Es nv : ℝ) (hEs : 0 < Es) (hnv : 0 < nv) (hne : (1 + nv) * (1 - 2 * nv) ≠ 0)
    (hne1 : Es * (1 - nv) / ((1 + nv) * (1 - 2 * nv)) ≠ 0) (hne2 : 1 - nv ≠ 0) :
    Es * (1 - nv) / ((1 + nv) * (1 - 2 * nv)) + Es * nv / ((1 + nv) * (1 - 2 * nv)) - 2 * (Es * nv / ((1 + nv) * (1 - 2 * nv))) ^ 2 / (Es * (1 - nv) / ((1 + nv) * (1 - 2 * nv))) = Es / (1 - nv) := by
  grind

/-- At fixed excess height dl, the derivative of the extra energy per area f with respect to z is (c11·tt + cs·tt²/tsl)(z − zh). -/
theorem derivative_of_extra_energy_in_oxide_normal_strain (c11 cs tt tsl dl z zh : ℝ) (hc11 : 0 < c11) (hcs : 0 < cs) (htt : 0 < tt)
    (htsl : 0 < tsl) (hdl : 0 < dl) (ezh : zh = dl / (c11 * (tt / c11 + tsl / cs))) :
    deriv (fun z ↦ c11 * tt * z ^ 2 / 2 + cs * (dl - tt * z) ^ 2 / (2 * tsl)) z = (c11 * tt + cs * tt ^ 2 / tsl) * (z - zh) := by
  subst ezh
  have hder : HasDerivAt (fun z ↦ c11 * tt * z ^ 2 / 2 + cs * (dl - tt * z) ^ 2 / (2 * tsl)) _ z :=
    ((((hasDerivAt_id' _).fun_pow 2).const_mul (c11 * tt)).div_const 2).fun_add ((((((hasDerivAt_id' _).const_mul tt).const_sub dl).fun_pow 2).const_mul cs).div_const (2 * tsl))
  rw [hder.deriv]
  field_simp
  ring

/-- At z = zh, the extra energy per area due to the excess height dl equals dl²/(2(tt/c11 + tsl/cs)). -/
theorem extra_energy_at_equal_normal_stresses (c11 cs tt tsl dl zh : ℝ) (hc11 : 0 < c11) (hcs : 0 < cs) (htt : 0 < tt) (htsl : 0 < tsl)
    (hdl : 0 < dl) (ezh : zh = dl / (c11 * (tt / c11 + tsl / cs))) :
    c11 * tt * zh ^ 2 / 2 + cs * (dl - tt * zh) ^ 2 / (2 * tsl) = dl ^ 2 / (2 * (tt / c11 + tsl / cs)) := by
  subst ezh
  field_simp
  ring

/-- For the excess height dl = 2·c12·x·tt/c11, that of a cell whose height does not allow for the oxide's normal contraction, the extra energy per area at z = zh equals (2·c12²·x²·tt/c11)/(1 + c11·tsl/(cs·tt)). -/
theorem extra_energy_when_cell_height_ignores_oxide_contraction (c11 c12 cs x tt tsl : ℝ) (hc11 : 0 < c11) (hc12 : 0 < c12) (hcs : 0 < cs) (hx : 0 < x)
    (htt : 0 < tt) (htsl : 0 < tsl) :
    c11 * tt * (2 * c12 * x * tt / c11 / (c11 * (tt / c11 + tsl / cs))) ^ 2 / 2 + cs * (2 * c12 * x * tt / c11 - tt * (2 * c12 * x * tt / c11 / (c11 * (tt / c11 + tsl / cs)))) ^ 2 / (2 * tsl) = 2 * c12 ^ 2 * x ^ 2 * tt / c11 / (1 + c11 * tsl / (cs * tt)) := by
  field_simp
  ring

end ElasticEnergyOfAStrainedOxide
